import Mathlib

/-!
# Power balance in a resonant-cavity photodiode

Light at normal incidence enters a photodiode whose absorber lies between a lossless front mirror and a back mirror. Only the absorber absorbs between the mirrors, and the cavity is on resonance. The symbols r1 and r2 are the amplitude reflectances of the front and back mirrors, so r1² and r2² are their power reflectances. The symbol t = e^(−αd) is the fraction of the power left after one pass through the absorber, with α the absorption coefficient for power and d the absorber thickness. Each round trip multiplies the field by r1·r2·t. Absorption within the cavity is counted as the sum of the forward and return passes, per unit forward flux.
-/

open Real

namespace PowerBalanceInAResonantCavity

/-- For unit incident power on resonance, the absorbed power, the reflected power and the power not returned by the back mirror, each multiplied by (1 − r1·r2·t)², add up to (1 − r1·r2·t)². -/
theorem resonant_cavity_power_balance (r1 r2 t : ℝ) (hr1 : 0 < r1) (hr2 : 0 < r2) (ht : 0 < t) :
    (1 - r1 ^ 2) * (1 + r2 ^ 2 * t) * (1 - t) + (r1 - r2 * t) ^ 2 + (1 - r1 ^ 2) * (1 - r2 ^ 2) * t = (1 - r1 * r2 * t) ^ 2 := by
  ring

/-- With a perfectly reflecting back mirror (r2 = 1), the absorption in the forward and return passes together, (1 − t)(1 + t) per unit forward flux, equals 1 − t². -/
theorem two_pass_absorption_with_perfect_back_mirror (t : ℝ) (ht : 0 < t) :
    (1 - t) * (1 + t) = 1 - t ^ 2 := by
  ring

end PowerBalanceInAResonantCavity
